import Mathlib

/-!
# Filter impedance, phase margin and characteristic polynomial of a charge-pump phase-locked loop

A charge-pump phase-locked loop is considered for small deviations from lock, with the pump current averaged over each reference period. The pump feeds a filter made of a resistor Rf in series with a capacitor C1, this branch being shunted by a capacitor C2. The filter voltage controls an oscillator whose frequency is linear in that voltage and whose input draws no current. The loop has no further delay or pole.

The Laplace variable is s, taken here as real and positive. The capacitor ratio enters as b = 1 + C1/C2. The variable u is the crossover angular frequency divided by the filter's zero frequency 1/(Rf·C1). The variable p is s/ω_m, also taken as positive, where ω_m is the crossover angular frequency that gives the largest phase margin at fixed b.
-/

open Real

namespace FilterImpedancePhaseMarginAndCharacteristic

/-- The impedance of the filter, written as the reciprocal of the summed admittances of its two branches, equals a single fraction with the numerator 1 + s·Rf·C1 and a factored denominator. -/
theorem filter_impedance_eq_pole_zero_form (s Rf C1 C2 : ℝ) (hs : 0 < s) (hRf : 0 < Rf) (hC1 : 0 < C1) (hC2 : 0 < C2) :
    1 / (s * C2 + 1 / (Rf + 1 / (s * C1))) = (1 + s * Rf * C1) / (s * (C1 + C2) * (1 + s * Rf * C1 * C2 / (C1 + C2))) := by
  field_simp
  ring

/-- The derivative of the phase margin arctan u − arctan(u/b) with respect to u, at fixed b, is (b − 1)(b − u²) / ((1 + u²)(b² + u²)). -/
theorem deriv_phase_margin_wrt_crossover_ratio (b u : ℝ) (hb : 0 < b) (hu : 0 < u) :
    deriv (fun u ↦ arctan u - arctan (u / b)) u = (b - 1) * (b - u ^ 2) / ((1 + u ^ 2) * (b ^ 2 + u ^ 2)) := by
  have hder : HasDerivAt (fun u ↦ arctan u - arctan (u / b)) _ u :=
    (hasDerivAt_id' _).arctan.fun_sub ((hasDerivAt_id' _).div_const b).arctan
  rw [hder.deriv]
  field_simp
  ring

/-- With the crossover at ω_m, the characteristic polynomial of the closed loop in p equals the product of the linear factor p + 1 and the quadratic factor p² + (√b − 1)p + 1, divided by √b. -/
theorem characteristic_polynomial_factorization (b p : ℝ) (hb : 0 < b) (hp : 0 < p) :
    p ^ 2 * (1 + p / √b) + (1 + √b * p) / √b = (p + 1) * (p ^ 2 + (√b - 1) * p + 1) / √b := by
  field_simp
  ring

end FilterImpedancePhaseMarginAndCharacteristic
